import Mathlib

/-!
# Square-gradient interface: quartic well near the critical point and stretching of the profile

In the square-gradient model, a planar interface has excess grand potential per area Ω = U + G, where U and G integrate the well Δω(ρ) and (m/2)(dρ/dz)² over z. At equilibrium U = G = γ/2, with γ the surface tension. Stretching the profile, ρ(z) → ρ(z/lam), gives Ω = lam·U + G/lam.

For a regular solution modelling liquid Ga–Bi, ns is the constant total number density, u = 2x − 1 with x the Bi mole fraction, and ρ = ns·x, so ns·u/2 = ρ − ns/2. With critical temperature T_c, kT is k_B·T_c and ts = 1 − T/T_c. Near T_c, the free-energy density is, to leading order, ns·kT·(−ts·u²/2 + u⁴/12) plus a u-independent term. Its minima lie at u² = 3·ts; subtracting their value gives Δω.
-/

open Real

namespace SquareGradientInterfaceQuarticWellNear

/-- For positive kT, ns, ts and u, the leading-order well ns·kT·(−ts·u²/2 + u⁴/12 + 3·ts²/4) equals the quartic double well B·((ρ − ns/2)² − Δρ²/4)², with B = 4·kT/(3·ns³) and squared density difference Δρ² = 3·ts·ns². -/
theorem near_critical_well_eq_quartic_double_well (kT ns ts u : ℝ) (hkT : 0 < kT) (hns : 0 < ns) (hts : 0 < ts) (hu : 0 < u) :
    ns * kT * ((-ts) * u ^ 2 / 2 + u ^ 4 / 12 + 3 * ts ^ 2 / 4) = 4 * kT / (3 * ns ^ 3) * ((ns * u / 2) ^ 2 - 3 * ts * ns ^ 2 / 4) ^ 2 := by
  field_simp
  ring

/-- For a stretch factor lam > 0, the ratio Ω/γ = lam/2 + 1/(2·lam) of the stretched equilibrium profile equals 1 + (lam − 1)²/(2·lam). -/
theorem stretched_profile_excess_second_order (lam : ℝ) (hlam : 0 < lam) :
    lam / 2 + 1 / (2 * lam) = 1 + (lam - 1) ^ 2 / (2 * lam) := by
  field_simp
  ring

end SquareGradientInterfaceQuarticWellNear
